import Mathlib

/-!
# Free-energy penalty of a stretched lamellar period in a diblock copolymer film

A lamellar melt of symmetric diblock copolymers is modeled as incompressible, Gaussian and strongly segregated. Each chain has Ns segments of statistical length bs and volume vs; kts is the thermal energy kT and gs the interfacial tension. Blocks of m segments filling a height h have mean stretching free energy π²·kts·h²/(8m·bs²). At period D, the free energy per chain is F = Ks·D² + 2·gs·Ns·vs/D, where Ks is the stretching coefficient. Its minimum F₀, at the natural period D₀, satisfies F₀/(Ns·vs) = 3·gs/D₀. With the strain ee = (D − D₀)/D₀, F/F₀ = (1+ee)²/3 + 2/(3(1+ee)). The penalty per chain is F − F₀. A flat film consists of ps leaflets, each a half-period slab of thickness ls. Ds denotes D in chain_stretching_free_energy but D₀ in film_excess_free_energy_per_area.
-/

open Real

namespace FreeEnergyPenaltyOfAStretched

/-- At period Ds, the stretching free energies of two blocks, each with Ns/2 segments and filling a height Ds/4, add up to (π/4)²·kts·Ds²/(2·Ns·bs²). -/
theorem chain_stretching_free_energy (Ds Ns bs kts : ℝ) (hDs : 0 < Ds) (hNs : 0 < Ns) (hbs : 0 < bs) (hkts : 0 < kts) :
    2 * π ^ 2 * kts * (Ds / 4) ^ 2 / (8 * (Ns / 2) * bs ^ 2) = (π / 4) ^ 2 * kts * Ds ^ 2 / (2 * Ns * bs ^ 2) := by
  ring

/-- For a stretched period (ee > 0), the relative penalty per chain, F/F₀ − 1, equals ee²(3 + ee)/(3(1 + ee)). -/
theorem relative_penalty_of_stretched_period (ee : ℝ) (hee : 0 < ee) :
    (1 + ee) ^ 2 / 3 + 2 / (3 * (1 + ee)) - 1 = ee ^ 2 * (3 + ee) / (3 * (1 + ee)) := by
  field_simp
  ring

/-- For a stretched period (ee > 0) with nonzero penalty, the quadratic approximation F₀·ee² exceeds the full penalty by the fraction 2·ee/(3 + ee). -/
theorem relative_error_of_quadratic_penalty (ee : ℝ) (hee : 0 < ee) (hne : (1 + ee) ^ 2 / 3 + 2 / (3 * (1 + ee)) - 1 ≠ 0) :
    ee ^ 2 / ((1 + ee) ^ 2 / 3 + 2 / (3 * (1 + ee)) - 1) - 1 = 2 * ee / (3 + ee) := by
  grind

/-- For a leaflet of thickness ls, the number of chains per unit area, ls/(Ns·vs), times the free energy per chain at period 2·ls equals gs + 4·Ks·ls³/(Ns·vs). -/
theorem leaflet_free_energy_per_area (Ks Ns vs gs ls : ℝ) (hKs : 0 < Ks) (hNs : 0 < Ns) (hvs : 0 < vs) (hgs : 0 < gs)
    (hls : 0 < ls) :
    ls / (Ns * vs) * (Ks * (2 * ls) ^ 2 + 2 * gs * Ns * vs / (2 * ls)) = gs + 4 * Ks * ls ^ 3 / (Ns * vs) := by
  field_simp
  ring

/-- For a film of ps leaflets with natural period Ds and uniform strain ee > 0, the excess free energy per unit area, written as the thickness (1 + ee)·ps·Ds/2 times 3·gs/Ds times the relative penalty F/F₀ − 1, equals (3/2)·ps·gs·ee²(1 + ee/3). -/
theorem film_excess_free_energy_per_area (ee Ds gs ps : ℝ) (hee : 0 < ee) (hDs : 0 < Ds) (hgs : 0 < gs) (hps : 0 < ps) :
    (1 + ee) * ps * Ds / 2 * (3 * gs / Ds) * ((1 + ee) ^ 2 / 3 + 2 / (3 * (1 + ee)) - 1) = 3 / 2 * ps * gs * ee ^ 2 * (1 + ee / 3) := by
  field_simp
  ring

end FreeEnergyPenaltyOfAStretched
